import Mathlib

/-!
# Hole lifetime in n-type silicon with nickel disilicide platelets

In n-type silicon, excess holes diffuse to thin circular nickel disilicide platelets and recombine only on their two faces. Injection is low, generation is steady and uniform, and the platelets are far apart. nn is the number of platelets per volume, aa the platelet radius, Dd the hole diffusivity and ss the surface recombination velocity of the faces. A sphere of radius 2·aa/π with surface recombination velocity π²·ss/8 stands in for each platelet; it captures holes at the same rate as the disc in the limits of fast and slow surface recombination.

The lifetime τ then has the form A/a + B/a² in the platelet radius a. A and B are fitted by least squares to three wafers, with standard errors proportional to the lifetimes. For wafer i = 1, 2, 3 with platelet radius aᵢ and measured lifetime τᵢ, bᵢ = 1/aᵢ and fᵢ = 1/(aᵢτᵢ).
-/

open Real

namespace HoleLifetimeInNTypeSilicon

/-- With the radius and surface recombination velocity of the equivalent sphere inserted, the dilute lifetime formula for spheres becomes a diffusion term inversely proportional to the platelet radius plus a surface term inversely proportional to its square. -/
theorem platelet_lifetime_from_equivalent_sphere (Dd ss aa nn : ℝ) (hDd : 0 < Dd) (hss : 0 < ss) (haa : 0 < aa) (hnn : 0 < nn) :
    1 / (4 * π * nn * (2 * aa / π) * Dd) + 1 / (4 * π * nn * (2 * aa / π) ^ 2 * (π ^ 2 * ss / 8)) = 1 / (8 * nn * aa * Dd) + 1 / (2 * π * nn * aa ^ 2 * ss) := by
  field_simp
  ring

/-- For three wafers, the determinant of the least-squares equations for A and B equals a sum over pairs of wafers. Each pair contributes the squared difference of its reciprocal platelet radii, weighted by f² of both wafers. -/
theorem fit_determinant_eq_sum_over_wafer_pairs (f1 f2 f3 b1 b2 b3 : ℝ) (hf1 : 0 < f1) (hf2 : 0 < f2) (hf3 : 0 < f3) (hb1 : 0 < b1)
    (hb2 : 0 < b2) (hb3 : 0 < b3) :
    (f1 ^ 2 + f2 ^ 2 + f3 ^ 2) * (f1 ^ 2 * b1 ^ 2 + f2 ^ 2 * b2 ^ 2 + f3 ^ 2 * b3 ^ 2) - (f1 ^ 2 * b1 + f2 ^ 2 * b2 + f3 ^ 2 * b3) ^ 2 = f1 ^ 2 * f2 ^ 2 * (b1 - b2) ^ 2 + f1 ^ 2 * f3 ^ 2 * (b1 - b3) ^ 2 + f2 ^ 2 * f3 ^ 2 * (b2 - b3) ^ 2 := by
  ring

end HoleLifetimeInNTypeSilicon
